import Mathlib

/-!
# Imposing a dielectric constant on RISM: calibration and k² coefficients

In the reference interaction site model (RISM) of rigid neutral molecules (density ρ, charges q_a at (x_a,y_a,z_a), axial dipole μ=Σq_a·z_a), a purely Coulombic direct correlation function scaled by A gives the longitudinal dielectric function ε_L=1/(1−P/(1+AP)) at wavenumber k. Here ee is the imposed dielectric constant ε, Y=ρμ²/(9ε₀k_BT), and t=k².

The scaled-tail scheme adjusts A and has P=3Y(1−al·t) to first order in t, where al is α_ω=−Σq_a·q_b·r_ab⁴/(40μ²), with intramolecular distances r_ab.

Dielectrically consistent RISM (DRISM) has A=1 and adds a correlation term of amplitude h_c(k), so that ε_L(0)=1+3Y(1+ρh_c(0)/3). That term's k² correction involves the geometric coefficient α_d=Σq_a·z_a·[(x_a²+y_a²)/3+z_a²/5]/μ, called alds.

A water-like model has charge −2q₀ at (0,0,−z) and charges q₀ at (±w,0,z), so μ=4q₀z.
-/

open Real

namespace ImposingADielectricConstantOnRism

/-- In the scaled-tail scheme, the factor A = (1 + ε(3Y − 1))/(3Y(ε − 1)) gives ε_L = ε at k = 0, for positive α_ω, ε and Y and nonzero denominators. -/
theorem scaled_tail_calibration_gives_imposed_dielectric_constant (al ee Y : ℝ) (hal : 0 < al) (hee : 0 < ee) (hY : 0 < Y)
    (hne : 1 - 3 * Y * (1 - al * 0) / (1 + (1 + ee * (3 * Y - 1)) / (3 * Y * (ee - 1)) * (3 * Y * (1 - al * 0))) ≠ 0)
    (hne1 : 1 + (1 + ee * (3 * Y - 1)) / (3 * Y * (ee - 1)) * (3 * Y * (1 - al * 0)) ≠ 0)
    (hne2 : 3 * Y * (ee - 1) ≠ 0) :
    1 / (1 - 3 * Y * (1 - al * 0) / (1 + (1 + ee * (3 * Y - 1)) / (3 * Y * (ee - 1)) * (3 * Y * (1 - al * 0)))) = ee := by
  grind

/-- In DRISM, the choice ρh_c(0) = (ε − 1)/Y − 3 makes 1 + 3Y(1 + ρh_c(0)/3) equal to ε, for positive ε and Y. -/
theorem drism_calibration_gives_imposed_dielectric_constant (ee Y : ℝ) (hee : 0 < ee) (hY : 0 < Y) :
    1 + 3 * Y * (1 + ((ee - 1) / Y - 3) / 3) = ee := by
  field_simp
  ring

/-- In the scaled-tail scheme with calibrated A and P = 3Y(1 − α_ω·t), the derivative of ε_L with respect to t = k² at t = 0 is −(ε − 1)²α_ω/(3Y), for positive α_ω, ε and Y and nonzero denominators. -/
theorem scaled_tail_dielectric_function_slope_in_k_squared (al ee Y : ℝ) (hal : 0 < al) (hee : 0 < ee) (hY : 0 < Y)
    (hne : 1 - 3 * Y * (1 - al * 0) / (1 + (1 + ee * (3 * Y - 1)) / (3 * Y * (ee - 1)) * (3 * Y * (1 - al * 0))) ≠ 0)
    (hne1 : 1 + (1 + ee * (3 * Y - 1)) / (3 * Y * (ee - 1)) * (3 * Y * (1 - al * 0)) ≠ 0)
    (hne2 : 3 * Y * (ee - 1) ≠ 0) :
    deriv (fun t ↦ 1 / (1 - 3 * Y * (1 - al * t) / (1 + (1 + ee * (3 * Y - 1)) / (3 * Y * (ee - 1)) * (3 * Y * (1 - al * t))))) 0 = (-(ee - 1) ^ 2) * al / (3 * Y) := by
  have hder : HasDerivAt (fun t ↦ 1 / (1 - 3 * Y * (1 - al * t) / (1 + (1 + ee * (3 * Y - 1)) / (3 * Y * (ee - 1)) * (3 * Y * (1 - al * t))))) _ 0 :=
    (hasDerivAt_const _ 1).fun_div ((((((hasDerivAt_id' _).const_mul al).const_sub 1).const_mul (3 * Y)).fun_div ((((((hasDerivAt_id' _).const_mul al).const_sub 1).const_mul (3 * Y)).const_mul ((1 + ee * (3 * Y - 1)) / (3 * Y * (ee - 1)))).const_add 1) (by positivity)).const_sub 1) (by positivity)
  rw [hder.deriv]
  grind

/-- For the water-like model with positive w and z, the sum over sites that defines α_d, with q₀ cancelled, equals w²/6 + z²/5. -/
theorem alpha_d_of_water_like_model (w z alds : ℝ) (hw : 0 < w) (hz : 0 < z) (ealds : alds = w ^ 2 / 6 + z ^ 2 / 5) :
    (2 * z * z ^ 2 / 5 + 2 * z * (w ^ 2 / 3 + z ^ 2 / 5)) / (4 * z) = alds := by
  subst ealds
  field_simp
  ring

end ImposingADielectricConstantOnRism
